import Mathlib

/-!
# Dispersion between two electron pairs: frequency identities and C₆ for two model H₂ units

Two non-overlapping H₂ units at large distance R, each described by a geminal (two-electron wavefunction), attract with dispersion energy −C₆/R⁶ (atomic units). C₆ follows from second-order perturbation theory or from the Casimir–Polder integral of polarisabilities at imaginary frequency iu. Here a and b are excitation energies, one per unit, and ∫₀^∞ du/(a² + u²) = π/(2a) is taken as given.

In the model, two identical units lie side by side, with one orbital per atom, bond length ds, hopping element −t and energy cost Us for both electrons on one atom. With sv = Us/√(Us² + 16t²), the ground state has energy Us(sv − 1)/(2sv) and ionic weight Psym = (1 − sv)/2. Only the odd ionic state, with energy Us and excitation energy omsym, contributes to the response. The static polarisability along the bond is α(0) = 2·Psym·ds²/omsym. Perturbation theory gives C₆ = ds⁴·Psym²/(2·omsym); the Casimir–Polder integral gives α(0)²·omsym/8.
-/

open Real

namespace DispersionBetweenTwoElectronPairsFrequency

/-- For positive, unequal excitation energies a and b and positive u, the frequency integrand ab/((a² + u²)(b² + u²)) equals ab/(b² − a²) times the difference 1/(a² + u²) − 1/(b² + u²). -/
theorem frequency_integrand_partial_fractions (a b u : ℝ) (ha : 0 < a) (hb : 0 < b) (hu : 0 < u) (hne : b ^ 2 - a ^ 2 ≠ 0) :
    a * b / ((a ^ 2 + u ^ 2) * (b ^ 2 + u ^ 2)) = a * b / (b ^ 2 - a ^ 2) * (1 / (a ^ 2 + u ^ 2) - 1 / (b ^ 2 + u ^ 2)) := by
  field_simp
  ring

/-- For positive, unequal excitation energies a and b, the expression (π/2)·ab/(b² − a²)·(1/a − 1/b), which results from integrating the partial fractions, simplifies to π/(2(a + b)). -/
theorem integrated_partial_fractions_eq_energy_denominator (a b : ℝ) (ha : 0 < a) (hb : 0 < b) (hne : b ^ 2 - a ^ 2 ≠ 0) :
    π / 2 * a * b / (b ^ 2 - a ^ 2) * (1 / a - 1 / b) = π / (2 * (a + b)) := by
  field_simp
  ring

/-- The energy Us of the odd ionic state minus the ground-state energy Us(sv − 1)/(2sv) equals the excitation energy omsym = Us(1 + sv)/(2sv). -/
theorem odd_ionic_state_excitation_energy (Us sv omsym : ℝ) (hUs : 0 < Us) (hsv : 0 < sv)
    (eomsym : omsym = Us * (1 + sv) / (2 * sv)) :
    Us - Us * (sv - 1) / (2 * sv) = omsym := by
  subst eomsym
  field_simp
  ring

/-- With the model's ionic weight and excitation energy inserted, the perturbative dispersion coefficient ds⁴·Psym²/(2·omsym) equals ds⁴·sv·(1 − sv)²/(4·Us·(1 + sv)). -/
theorem perturbative_c6_closed_form (Us ds sv Psym omsym : ℝ) (hUs : 0 < Us) (hds : 0 < ds) (hsv : 0 < sv)
    (ePsym : Psym = (1 - sv) / 2) (eomsym : omsym = Us * (1 + sv) / (2 * sv)) :
    ds ^ 4 * Psym ^ 2 / (2 * omsym) = ds ^ 4 * sv * (1 - sv) ^ 2 / (4 * Us * (1 + sv)) := by
  subst eomsym ePsym
  field_simp
  ring

/-- With the static polarisability α(0) = 2·Psym·ds²/omsym, the model's Casimir–Polder expression α(0)²·omsym/8 for C₆ equals the perturbative expression ds⁴·Psym²/(2·omsym). -/
theorem casimir_polder_c6_eq_perturbative_c6 (Us ds sv Psym omsym : ℝ) (hUs : 0 < Us) (hds : 0 < ds) (hsv : 0 < sv)
    (ePsym : Psym = (1 - sv) / 2) (eomsym : omsym = Us * (1 + sv) / (2 * sv)) :
    (2 * Psym * ds ^ 2 / omsym) ^ 2 * omsym / 8 = ds ^ 4 * Psym ^ 2 / (2 * omsym) := by
  subst eomsym ePsym
  field_simp
  ring

end DispersionBetweenTwoElectronPairsFrequency
